import Mathlib

/-!
# Diamagnetic energy of a hydrogen-like ion in a two-level Dirac model

A hydrogen-like ion (point nucleus, field-free Dirac Hamiltonian H₀, ħ=m=c=1) couples to a uniform magnetic field along z through W = xα_y−yα_x. Its ground state ψ₀ (J_z=½) has energy g = √(1−(Zα)²); w = ⟨W⟩ and Nw = ⟨W²⟩ are averages in ψ₀, and eta is the share of Wψ₀ along ψ₀. A two-level model adds the normalised remainder ψ₁, whose mean energy lies Dl below g. Rm is the model's second-order shift divided by the Langevin diamagnetic energy. Rlo and Rup are lower and upper bounds on that ratio for the negative-energy continuum; gap is the width between them. For a state of energy E, t = (E+1)/(1+g); v is the second moment of t in normalised Wψ₀, and vme is the closed form of v−eta. The closed forms of these quantities are premises; the theorems prove algebraic relations between them.
-/

open Real

namespace DiamagneticEnergyOfAHydrogenLike

/-- With w = (2g+1)/3 and Nw = (2g+1)/(3(1−g)), the ground-state share eta = (1−g)(2g+1)/3 equals w²/Nw. -/
theorem ground_state_share_eq_squared_overlap_over_squared_norm (g Nw eta w : ℝ) (hg : 0 < g) (hne : 3 * (1 - g) ≠ 0) (hne1 : Nw ≠ 0)
    (eNw : Nw = (2 * g + 1) / (3 * (1 - g))) (eeta : eta = (1 - g) * (2 * g + 1) / 3)
    (ew : w = (2 * g + 1) / 3) :
    eta = w ^ 2 / Nw := by
  subst ew eeta eNw
  field_simp

/-- With the level spacing Dl = (1+g)/(1−eta), the energies g and g−Dl, weighted by eta and 1−eta, average to −1, the upper edge of the negative-energy continuum. -/
theorem weighted_mean_energy_eq_negative_continuum_edge (g eta Dl : ℝ) (hg : 0 < g) (hne : 1 - eta ≠ 0) (eeta : eta = (1 - g) * (2 * g + 1) / 3)
    (eDl : Dl = (1 + g) / (1 - eta)) :
    eta * g + (1 - eta) * (g - Dl) = -1 := by
  subst eDl eeta
  grind

/-- The level spacing Dl minus 2 (twice the rest energy) equals (1−g)(4g−1)/(3(1−eta)). -/
theorem level_spacing_minus_two_closed_form (g eta Dl : ℝ) (hg : 0 < g) (hne : 1 - eta ≠ 0) (hne1 : 3 * (1 - eta) ≠ 0)
    (eeta : eta = (1 - g) * (2 * g + 1) / 3) (eDl : Dl = (1 + g) / (1 - eta)) :
    Dl - 2 = (1 - g) * (4 * g - 1) / (3 * (1 - eta)) := by
  subst eDl eeta
  grind

/-- The model ratio Rm = 2(1−eta)²/(1+g) is the product of the closure factor 1−eta and the level-spacing factor 2/Dl. -/
theorem model_ratio_eq_closure_factor_times_spacing_factor (g eta Dl Rm : ℝ) (hg : 0 < g) (hne : 1 - eta ≠ 0) (hne1 : Dl ≠ 0)
    (eeta : eta = (1 - g) * (2 * g + 1) / 3) (eDl : Dl = (1 + g) / (1 - eta))
    (eRm : Rm = 2 * (1 - eta) ^ 2 / (1 + g)) :
    Rm = (1 - eta) * 2 / Dl := by
  subst eRm eDl eeta
  field_simp

/-- The closed forms of the three contributions to the squared norm of (H₀+1)Wψ₀ add up to (7+3g+2g²)/3. -/
theorem second_moment_terms_sum (g : ℝ) (hg : 0 < g) :
    (8 + 4 * g) / 3 - 2 * (1 - g) * (3 + 2 * g) / 3 + (1 - g) * (5 + 2 * g) / 3 = (7 + 3 * g + 2 * g ^ 2) / 3 := by
  ring

/-- The second moment v minus the ground-state share eta equals vme = (1−g)²(20+23g+16g²+4g³)/(3(2g+1)(1+g)²). -/
theorem second_moment_minus_ground_state_share_closed_form (g eta v vme : ℝ) (hg : 0 < g) (eeta : eta = (1 - g) * (2 * g + 1) / 3)
    (ev : v = (1 - g) * (7 + 3 * g + 2 * g ^ 2) / ((2 * g + 1) * (1 + g) ^ 2))
    (evme : vme = (1 - g) ^ 2 * (20 + 23 * g + 16 * g ^ 2 + 4 * g ^ 3) / (3 * (2 * g + 1) * (1 + g) ^ 2)) :
    v - eta = vme := by
  subst evme ev eeta
  field_simp
  ring

/-- The difference between Rup = 2(1+v−3·eta)/(1+g) and Rlo = 2(1−2v)/(1+g) equals gap = 6·vme/(1+g). -/
theorem width_between_continuum_bounds (g v Rlo eta Rup vme gap : ℝ) (hg : 0 < g)
    (ev : v = (1 - g) * (7 + 3 * g + 2 * g ^ 2) / ((2 * g + 1) * (1 + g) ^ 2))
    (eRlo : Rlo = 2 * (1 - 2 * v) / (1 + g)) (eeta : eta = (1 - g) * (2 * g + 1) / 3)
    (eRup : Rup = 2 * (1 + v - 3 * eta) / (1 + g))
    (evme : vme = (1 - g) ^ 2 * (20 + 23 * g + 16 * g ^ 2 + 4 * g ^ 3) / (3 * (2 * g + 1) * (1 + g) ^ 2))
    (egap : gap = 6 * vme / (1 + g)) :
    Rup - Rlo = gap := by
  subst egap evme eRup eeta eRlo ev
  field_simp
  ring

/-- For positive t ≠ 1, the inverse scaled energy denominator 1/(1−t) minus the quadratic (1−t)(1+2t) equals t²(3−2t)/(1−t). -/
theorem inverse_denominator_minus_quadratic (t : ℝ) (ht : 0 < t) (hne : 1 - t ≠ 0) :
    1 / (1 - t) - (1 - t) * (1 + 2 * t) = t ^ 2 * (3 - 2 * t) / (1 - t) := by
  field_simp
  ring

/-- For positive t ≠ 1, the quadratic 1+t+t² minus the inverse scaled energy denominator 1/(1−t) equals −t³/(1−t). -/
theorem quadratic_minus_inverse_denominator (t : ℝ) (ht : 0 < t) (hne : 1 - t ≠ 0) :
    1 + t + t ^ 2 - 1 / (1 - t) = (-t ^ 3) / (1 - t) := by
  field_simp
  ring

end DiamagneticEnergyOfAHydrogenLike
